import Mathlib

/-!
# Pressure upstream of an orifice in steady molecular flow

A steady throughput q of ideal gas enters chamber 1 and passes through an orifice of conductance cc into chamber 2, which is pumped at speed ss. The gas is Maxwellian at one temperature in both chambers, the flow is collisionless, and there are no other sources or sinks. With p₁ and p₂ the chamber pressures, the balance q = cc·(p₁ − p₂) = ss·p₂ gives p₂ = q/ss and p₁ = q·(1/cc + 1/ss). In terms of the pressure ratio rr = p₁/p₂, the upstream pressure is p₁ = q/(cc·(1 − 1/rr)). The theorems take these expressions for the pressures as given. The quantities q, cc, ss and rr are positive, log is the natural logarithm, and the derivative is taken with respect to rr at fixed q and cc.
-/

open Real

namespace PressureUpstreamOfAnOrificeIn

/-- The ratio of the upstream pressure p₁ = q·(1/cc + 1/ss) to the downstream pressure p₂ = q/ss equals 1 + ss/cc. -/
theorem pressure_ratio_eq_one_add_speed_div_conductance (q cc ss : ℝ) (hq : 0 < q) (hcc : 0 < cc) (hss : 0 < ss) :
    q * (1 / cc + 1 / ss) / (q / ss) = 1 + ss / cc := by
  field_simp
  ring

/-- The orifice term q/cc alone falls short of the upstream pressure p₁ = q·(1/cc + 1/ss) by the fraction 1/(1 + ss/cc) of p₁. -/
theorem relative_underestimate_from_omitting_pump_term (q cc ss : ℝ) (hq : 0 < q) (hcc : 0 < cc) (hss : 0 < ss) :
    (q * (1 / cc + 1 / ss) - q / cc) / (q * (1 / cc + 1 / ss)) = 1 / (1 + ss / cc) := by
  field_simp
  ring

/-- At fixed throughput and conductance, and for rr ≠ 1, the upstream pressure p₁ = q/(cc·(1 − 1/rr)) has the logarithmic sensitivity rr·∂(ln p₁)/∂rr = −1/(rr − 1) to the pressure ratio. -/
theorem log_sensitivity_of_upstream_pressure_to_pressure_ratio (q cc rr : ℝ) (hq : 0 < q) (hcc : 0 < cc) (hrr : 0 < rr) (hne : cc * (1 - 1 / rr) ≠ 0)
    (hne1 : rr - 1 ≠ 0) :
    rr * deriv (fun rr ↦ log (q / (cc * (1 - 1 / rr)))) rr = (-1) / (rr - 1) := by
  have hder : HasDerivAt (fun rr ↦ log (q / (cc * (1 - 1 / rr)))) _ rr :=
    ((hasDerivAt_const _ q).fun_div ((((hasDerivAt_const _ 1).fun_div (hasDerivAt_id' _) (by positivity)).const_sub 1).const_mul cc) hne).log (by positivity)
  rw [hder.deriv]
  field_simp
  ring

end PressureUpstreamOfAnOrificeIn
